import Mathlib

/-!
# Strip eigenvalues and the anisotropy parameter in the BCSOS model

The body-centred solid-on-solid model describes a bcc (001) face by column heights in half lattice constants. Adjacent columns differ by ±1, and each diagonal pair of unequal heights costs energy ε > 0. The symbol w is the Boltzmann factor exp(−ε/kT) of one such pair.

Rows of two or four columns, closed into rings, are stacked into a strip, and a transfer matrix adds one row. Two of its eigenvalues appear here. The step eigenvalue is the largest one when the height shifts by 2 around the ring: 2w² for two columns, 2w⁴ + 3w² for four. The odd eigenvalue belongs to the difference of the two alternating level states: 2w² − 1 for two columns, 2w⁴ − 1 for four. The anisotropy parameter of the equivalent F model is Δ = (2w² − 1)/(2w²).
-/

open Real

namespace StripEigenvaluesAndTheAnisotropyParameter

/-- For the strip four columns wide, the negative of the odd eigenvalue minus the step eigenvalue equals (1 − 4w²)(1 + w²). -/
theorem four_column_neg_odd_sub_step_factorization (w : ℝ) (hw : 0 < w) :
    (-(2 * w ^ 4 - 1)) - (2 * w ^ 4 + 3 * w ^ 2) = (1 - 4 * w ^ 2) * (1 + w ^ 2) := by
  ring

/-- The expression 1 − 4w² equals −2w²(1 + Δ), with Δ written as the ratio of the odd to the step eigenvalue of the two-column strip. -/
theorem one_sub_four_w_sq_eq_anisotropy_form (w : ℝ) (hw : 0 < w) :
    1 - 4 * w ^ 2 = (-2) * w ^ 2 * (1 + (2 * w ^ 2 - 1) / (2 * w ^ 2)) := by
  field_simp
  ring

end StripEigenvaluesAndTheAnisotropyParameter
